import Mathlib

/-!
# Dew point limit for the reduction of a metal oxide by hydrogen

Hydrogen reduces a metal oxide to the metal and forms steam. Oxide and metal are pure condensed phases, the gas is an ideal mixture, and the total pressure is constant. At the oxide temperature tt, ks is the equilibrium ratio of steam pressure to hydrogen pressure. dh and ds are the standard reaction enthalpy and entropy per mole of H₂, both constant and positive. ff is the hydrogen mole fraction of the gas without its water, and ws the water mole fraction of the moist gas at equilibrium. Tds is the dew point belonging to ws, tb the boiling temperature of water at the total pressure, Lm its constant molar enthalpy of vaporisation, and Rg the gas constant.

For a single substance at temperature th, the molar enthalpy is h0 + c0·th and the molar entropy s0 + c0·log th, with constant molar heat capacity c0 and constants h0 and s0. All temperatures are absolute.
-/

open Real

namespace DewPointLimitForTheReduction

/-- At the equilibrium water content, the hydrogen mole fraction of the moist gas, ff·(1 − ws), times the equilibrium ratio ks equals the water mole fraction ws. -/
theorem moist_hydrogen_fraction_mul_equilibrium_ratio_eq_water_fraction (Rg tt ff dh ds ks ws : ℝ) (hRg : 0 < Rg) (htt : 0 < tt) (hff : 0 < ff) (hdh : 0 < dh)
    (hds : 0 < ds) (eks : ks = exp ((-(dh - tt * ds)) / (Rg * tt)))
    (ews : ws = ff * ks / (1 + ff * ks)) :
    ff * (1 - ws) * ks = ws := by
  subst ews eks
  field_simp
  ring

/-- For a substance with constant heat capacity, the derivative of the molar Gibbs energy divided by temperature, with respect to temperature, is minus the molar enthalpy divided by the temperature squared. -/
theorem gibbs_helmholtz_of_constant_heat_capacity (th h0 c0 s0 : ℝ) (hth : 0 < th) (hh0 : 0 < h0) (hc0 : 0 < c0) (hs0 : 0 < s0) :
    deriv (fun th ↦ (h0 + c0 * th - th * (s0 + c0 * log th)) / th) th = (-(h0 + c0 * th)) / th ^ 2 := by
  have hder : HasDerivAt (fun th ↦ (h0 + c0 * th - th * (s0 + c0 * log th)) / th) _ th :=
    ((((hasDerivAt_id' _).const_mul c0).const_add h0).fun_sub ((hasDerivAt_id' _).fun_mul ((((hasDerivAt_id' _).log (by positivity)).const_mul c0).const_add s0))).fun_div (hasDerivAt_id' _) (by positivity)
  rw [hder.deriv]
  field_simp
  ring

/-- The derivative of the limiting dew point Tds with respect to the oxide temperature tt, at fixed ff and tb, is (Tds/tt)² · (dh/Lm) · (1 − ws). -/
theorem deriv_dew_point_limit_wrt_oxide_temperature (tb Lm Rg tt ff dh ds ks Tds ws : ℝ) (htb : 0 < tb) (hLm : 0 < Lm) (hRg : 0 < Rg)
    (htt : 0 < tt) (hff : 0 < ff) (hdh : 0 < dh) (hds : 0 < ds)
    (hne : 1 / tb + Rg / Lm * log (1 + 1 / (ff * ks)) ≠ 0)
    (hne1 : 1 / tb + Rg / Lm * log (1 + 1 / (ff * exp ((-(dh - tt * ds)) / (Rg * tt)))) ≠ 0)
    (eks : ks = exp ((-(dh - tt * ds)) / (Rg * tt)))
    (eTds : Tds = 1 / (1 / tb + Rg / Lm * log (1 + 1 / (ff * ks))))
    (ews : ws = ff * ks / (1 + ff * ks)) :
    deriv (fun tt ↦ 1 / (1 / tb + Rg / Lm * log (1 + 1 / (ff * exp ((-(dh - tt * ds)) / (Rg * tt)))))) tt = (Tds / tt) ^ 2 * (dh / Lm) * (1 - ws) := by
  subst ews eTds eks
  have hder : HasDerivAt (fun tt ↦ 1 / (1 / tb + Rg / Lm * log (1 + 1 / (ff * exp ((-(dh - tt * ds)) / (Rg * tt)))))) _ tt :=
    (hasDerivAt_const _ 1).fun_div ((((((hasDerivAt_const _ 1).fun_div (((((hasDerivAt_id' _).mul_const ds).const_sub dh).fun_neg.fun_div ((hasDerivAt_id' _).const_mul Rg) (by positivity)).exp.const_mul ff) (by positivity)).const_add 1).log (by positivity)).const_mul (Rg / Lm)).const_add (1 / tb)) hne1
  rw [hder.deriv]
  field_simp
  ring

end DewPointLimitForTheReduction
